import Mathlib

/-!
# Effective mass, Fermi-function gradient and energy-resolved conductivity in a Kane band

Electrons occupy a single isotropic Kane band, E(1 + E/E_g) = ħ²k²/(2m₀*), with energy E counted from the band edge, gap E_g, band-edge mass m₀* and wave number k counted from the valley centre. The scattering rate is C·g(E), with g the density of states and C constant.

The symbols are a = k_BT/E_g, x = E/(k_BT) and q = ħk/√(2m₀*k_BT). Solved for the energy, the dispersion reads E/(k_BT) = (√(1 + 4aq²) − 1)/(2a). The energy-resolved conductivity is Σ₀(x + ax²)/(1 + 2ax)², where Σ₀ = 2e²k_BT/(3Cm₀*) and e is the elementary charge.

For the Fermi function, y is the electron energy and z the position. The Fermi level is m + r·z and the thermal energy k_BT is tt + w·z, so r and w are their gradients.
-/

open Real

namespace EffectiveMassFermiFunctionGradientAnd

/-- The mass defined as momentum over velocity, in units of the band-edge mass, is 1 + 2E/E_g, with the energy E given by the Kane dispersion. -/
theorem kane_momentum_over_velocity_mass (a q : ℝ) (ha : 0 < a) (hq : 0 < q)
    (hne : deriv (fun q ↦ (√(1 + 4 * a * q ^ 2) - 1) / (2 * a)) q ≠ 0) :
    2 * q / deriv (fun q ↦ (√(1 + 4 * a * q ^ 2) - 1) / (2 * a)) q = 1 + 2 * a * (√(1 + 4 * a * q ^ 2) - 1) / (2 * a) := by
  have hder : HasDerivAt (fun q ↦ (√(1 + 4 * a * q ^ 2) - 1) / (2 * a)) _ q :=
    ((((((hasDerivAt_id' _).fun_pow 2).const_mul (4 * a)).const_add 1).sqrt (by positivity)).sub_const 1).div_const (2 * a)
  rw [hder.deriv]
  field_simp
  ring

/-- At fixed electron energy, the position derivative of the Fermi function at z = 0 is its negative energy derivative times a sum of two terms. These are the Fermi-level gradient r and the thermal-energy gradient w multiplied by (y − m)/tt. -/
theorem fermi_function_position_derivative (y m tt r w : ℝ) (hy : 0 < y) (hm : 0 < m) (htt : 0 < tt) (hne : tt + w * 0 ≠ 0) :
    deriv (fun z ↦ 1 / (exp ((y - m - r * z) / (tt + w * z)) + 1)) 0 = (-deriv (fun y ↦ 1 / (exp ((y - m) / tt) + 1)) y) * (r + (y - m) * w / tt) := by
  have hder1 : HasDerivAt (fun z ↦ 1 / (exp ((y - m - r * z) / (tt + w * z)) + 1)) _ 0 :=
    (hasDerivAt_const _ 1).fun_div (((((hasDerivAt_id' _).const_mul r).const_sub (y - m)).fun_div (((hasDerivAt_id' _).const_mul w).const_add tt) (by positivity)).exp.add_const 1) (by positivity)
  have hder2 : HasDerivAt (fun y ↦ 1 / (exp ((y - m) / tt) + 1)) _ y :=
    (hasDerivAt_const _ 1).fun_div ((((hasDerivAt_id' _).sub_const m).div_const tt).exp.add_const 1) (by positivity)
  rw [hder1.deriv, hder2.deriv]
  grind

/-- The energy-resolved conductivity in units of Σ₀ equals 1/(4a) times the difference 1 − 1/(1 + 2ax)². -/
theorem kane_conductivity_eq_difference_form (x a : ℝ) (hx : 0 < x) (ha : 0 < a) :
    (x + a * x ^ 2) / (1 + 2 * a * x) ^ 2 = (1 - 1 / (1 + 2 * a * x) ^ 2) / (4 * a) := by
  field_simp
  ring

/-- The derivative of the energy-resolved conductivity, in units of Σ₀, with respect to the reduced energy x is 1/(1 + 2ax)³. -/
theorem kane_conductivity_energy_derivative (x a : ℝ) (hx : 0 < x) (ha : 0 < a) :
    deriv (fun x ↦ (x + a * x ^ 2) / (1 + 2 * a * x) ^ 2) x = 1 / (1 + 2 * a * x) ^ 3 := by
  have hder : HasDerivAt (fun x ↦ (x + a * x ^ 2) / (1 + 2 * a * x) ^ 2) _ x :=
    ((hasDerivAt_id' _).fun_add (((hasDerivAt_id' _).fun_pow 2).const_mul a)).fun_div ((((hasDerivAt_id' _).const_mul (2 * a)).const_add 1).fun_pow 2) (by positivity)
  rw [hder.deriv]
  field_simp
  ring

end EffectiveMassFermiFunctionGradientAnd
